import Mathlib

/-!
# Electron–phonon scattering in a metal: energy change, turning angle and the resistivity prefactor

Electrons in a metal with one isotropic band are scattered by longitudinal Debye phonons in thermal equilibrium. The electrons are degenerate, and umklapp processes are left out. The electrical resistivity is taken from a variational solution of the linearised Boltzmann equation, with the cosine of the angle between wavevector and field as trial function.

In a scattering event, eta and eta2 are the electron energies before and after, measured from the chemical potential and divided by k_B T; th is the angle between the two wavevectors. Vol is the volume, N0 the density of states at the Fermi level per spin and per volume, hb the reduced Planck constant ħ, kf the Fermi wavevector, vf the Fermi speed, qd the Debye cutoff wavevector and ec the elementary charge. The squared matrix element for a phonon of wavevector q is Cc·q/Vol.
-/

open Real

namespace ElectronPhononScatteringInAMetal

/-- The squared difference of the two unit wavevectors weighted by eta and eta2, written out with the cosine of th, equals the squared energy change (eta2 − eta)² plus a term proportional to 1 − cos th. -/
theorem sq_difference_eq_energy_change_add_turning_term (th eta eta2 : ℝ) (hth : 0 < th) :
    eta ^ 2 + eta2 ^ 2 - 2 * eta * eta2 * cos th = (eta2 - eta) ^ 2 + 2 * eta * eta2 * (1 - cos th) := by
  ring

/-- The prefactor of the variational electrical resistivity, built from the scattering strength and the squared driving term, simplifies to 3π·Cc·qd⁵/(2·hb·ec²·kf⁴·vf²). The volume and the density of states cancel. -/
theorem resistivity_prefactor_simplified (Vol Cc N0 hb kf qd ec vf : ℝ) (hVol : 0 < Vol) (hCc : 0 < Cc) (hN0 : 0 < N0)
    (hhb : 0 < hb) (hkf : 0 < kf) (hqd : 0 < qd) (hec : 0 < ec) (hvf : 0 < vf) :
    Vol * (π * Cc * Vol * N0 ^ 2 / (hb * kf ^ 2)) * qd ^ 5 / (3 * kf ^ 2) / (2 * ec ^ 2 * (Vol * N0 * vf / 3) ^ 2) = 3 * π * Cc * qd ^ 5 / (2 * hb * ec ^ 2 * kf ^ 4 * vf ^ 2) := by
  field_simp

end ElectronPhononScatteringInAMetal
